import Mathlib

/-!
# Recess of a SiO₂ core in HF vapour: flux at the etch front and etch depth

Etching a SiO₂ core in HF vapour leaves a tube of diameter w and length x. Molecular flow is assumed quasi-steady, with inert, diffusely reflecting walls. The mouth receives a constant HF flux G. The flat etch front receives a flux J, consumes each arriving molecule with constant probability p, and re-emits the rest uniformly with a cosine distribution. The transmission probability in both directions is taken to be the interpolation K = 1/(1 + 3x/(4w)). First arrivals and returning molecules give the balance J = KG + (1 − p)(1 − K)J. The crossover length is L = 4w/(3p). With R0 the etch rate of an open surface, the recess grows as dx/dt = R0·J/G, from x = 0 at time t = 0. X denotes the recess L(√(1 + 2·R0·t/L) − 1) at time t.
-/

open Real

namespace RecessOfASioCoreIn

/-- The transmission probability of a tube of length 4w/3 is 1/2. -/
theorem transmission_is_half_at_four_thirds_diameter (w : ℝ) (hw : 0 < w) :
    1 / (1 + 3 * (4 * w / 3) / (4 * w)) = 1 / 2 := by
  field_simp
  ring

/-- For p = 1, the front flux G/(1 + x/L) equals the flux KG of first arrivals. -/
theorem front_flux_equals_first_arrivals_at_full_consumption (x w G K : ℝ) (hx : 0 < x) (hw : 0 < w) (hG : 0 < G) (eK : K = 1 / (1 + 3 * x / (4 * w))) :
    G / (1 + x / (4 * w / (3 * 1))) = K * G := by
  subst eK
  ring

/-- The front flux J = G/(1 + x/L) equals the first arrivals KG plus the returning molecules (1 − p)(1 − K)J. -/
theorem front_flux_satisfies_return_balance (x w p G L J K : ℝ) (hx : 0 < x) (hw : 0 < w) (hp : 0 < p) (hG : 0 < G)
    (eL : L = 4 * w / (3 * p)) (eJ : J = G / (1 + x / L))
    (eK : K = 1 / (1 + 3 * x / (4 * w))) :
    K * G + (1 - p) * (1 - K) * J = J := by
  subst eK eJ eL
  field_simp
  ring

/-- For J = G/(1 + x/L), the net flux through the tube, K(G − (1 − p)J), equals the flux pJ consumed at the front. -/
theorem net_transmitted_flux_equals_consumed_flux (x w p G L J K : ℝ) (hx : 0 < x) (hw : 0 < w) (hp : 0 < p) (hG : 0 < G)
    (eL : L = 4 * w / (3 * p)) (eJ : J = G / (1 + x / L))
    (eK : K = 1 / (1 + 3 * x / (4 * w))) :
    K * (G - (1 - p) * J) = p * J := by
  subst eK eJ eL
  field_simp
  ring

/-- For J = G/(1 + x/L), the ratio J/G of front flux to mouth flux equals 1/(1 + p(1/K − 1)). -/
theorem flux_ratio_in_terms_of_transmission (x w p G L J K : ℝ) (hx : 0 < x) (hw : 0 < w) (hp : 0 < p) (hG : 0 < G)
    (hne : 1 + p * (1 / K - 1) ≠ 0) (eL : L = 4 * w / (3 * p)) (eJ : J = G / (1 + x / L))
    (eK : K = 1 / (1 + 3 * x / (4 * w))) :
    1 / (1 + p * (1 / K - 1)) = J / G := by
  subst eK eJ eL
  grind

/-- At the depth x = L, the front flux G/(1 + x/L) is half the flux at the mouth. -/
theorem front_flux_is_half_at_crossover_length (w p G L : ℝ) (hw : 0 < w) (hp : 0 < p) (hG : 0 < G) (eL : L = 4 * w / (3 * p)) :
    G / (1 + L / (4 * w / (3 * p))) = G / 2 := by
  subst eL
  field_simp
  ring

/-- For t > 0, the recess X = L(√(1 + 2·R0·t/L) − 1) has the time derivative R0/(1 + X/L). -/
theorem recess_satisfies_rate_equation (w p R0 t L X : ℝ) (hw : 0 < w) (hp : 0 < p) (hR0 : 0 < R0) (ht : 0 < t)
    (hne : 1 + X / L ≠ 0) (eL : L = 4 * w / (3 * p))
    (eX : X = L * (√(1 + 2 * R0 * t / L) - 1)) :
    deriv (fun t ↦ 4 * w / (3 * p) * (√(1 + 2 * R0 * t / (4 * w / (3 * p))) - 1)) t = R0 / (1 + X / L) := by
  subst eX eL
  have hder : HasDerivAt (fun t ↦ 4 * w / (3 * p) * (√(1 + 2 * R0 * t / (4 * w / (3 * p))) - 1)) _ t :=
    ((((((hasDerivAt_id' _).const_mul (2 * R0)).div_const (4 * w / (3 * p))).const_add 1).sqrt (by positivity)).sub_const 1).const_mul (4 * w / (3 * p))
  rw [hder.deriv]
  grind

end RecessOfASioCoreIn
